import Mathlib

/-!
# An octahedral void in silicon: cut corners, cut edges and oxygen adsorption

A void in silicon has fixed volume V = ΣdᵢAᵢ/3 and wall free energy Φ = ΣγᵢAᵢ, where face i has area Aᵢ, distance dᵢ from the center and free energy γᵢ per area. The {111} octahedron |x|+|y|+|z| ≤ a has volume V₀ and energy Φ₀. Either {100} planes at distance a(1−s) cut its corners (s ≤ 1/2), or {110} planes at distance a(1−u)/√2 cut its edges (u < 1/3). Define p = 1−γ₁₀₀/(√3γ₁₁₁). Equilibrium minimizes f = (Φ/Φ₀)/(V/V₀)^(2/3).

Oxygen adsorbs on Nn independent single-atom sites per area, with binding free energy en relative to bulk sites; kT is Boltzmann's constant times temperature. m1 is the oxygen chemical potential or, in the last theorem, its change from a reference value. At that reference, ga and gb are γ for a given wall and for {111}; Ga and Gb are their adsorbed atoms per area.
-/

open Real

namespace AnOctahedralVoidInSiliconCut

/-- For the complete octahedron, one third of the face distance a/√3 times the total area 4√3a² equals 4a³/3, the volume V₀. -/
theorem octahedron_volume_from_face_distance_and_area (a : ℝ) (ha : 0 < a) :
    a / √3 * 4 * √3 * a ^ 2 / 3 = 4 * a ^ 3 / 3 := by
  field_simp

/-- With {111} area 4√3a²(1 − 3s²) at distance a/√3 and {100} area 12s²a² at distance a(1 − s), the sum ΣdᵢAᵢ for the corner-cut octahedron equals 4a³(1 − 3s³), which is 3V₀(1 − 3s³). -/
theorem corner_cut_sum_of_distance_times_area (a s : ℝ) (ha : 0 < a) (hs : 0 < s) :
    a / √3 * 4 * √3 * a ^ 2 * (1 - 3 * s ^ 2) + a * (1 - s) * 12 * s ^ 2 * a ^ 2 = 4 * a ^ 3 * (1 - 3 * s ^ 3) := by
  field_simp
  ring

/-- With {111} area 4√3a²(1 − 3s²), {100} area 12s²a² and γ₁₀₀/γ₁₁₁ = √3(1 − p), the energy ratio Φ/Φ₀ of the corner-cut octahedron simplifies to 1 − 3ps². -/
theorem corner_cut_relative_wall_energy (s p : ℝ) (hs : 0 < s) (hp : 0 < p) :
    (4 * √3 * (1 - 3 * s ^ 2) + 12 * s ^ 2 * √3 * (1 - p)) / (4 * √3) = 1 - 3 * p * s ^ 2 := by
  field_simp
  ring

/-- The expression 6[s(1 − 3ps²) − p(1 − 3s³)]s, which arises as the numerator of df/ds for the corner-cut octahedron, equals 6(s − p)s. -/
theorem corner_cut_energy_slope_numerator_factors (s p : ℝ) (hs : 0 < s) (hp : 0 < p) :
    6 * (s * (1 - 3 * p * s ^ 2) - p * (1 - 3 * s ^ 3)) * s = 6 * (s - p) * s := by
  ring

/-- For the edge-cut octahedron, the contributions to V/V₀ of the {111} faces, (1 − 3u)², and of the {110} faces, 6u(1 − u)(1 − 2u), add up to 1 − 9u² + 12u³. -/
theorem edge_cut_relative_volume (u : ℝ) (hu : 0 < u) :
    (1 - 3 * u) ^ 2 + 6 * u * (1 - u) * (1 - 2 * u) = 1 - 9 * u ^ 2 + 12 * u ^ 3 := by
  ring

/-- With K = exp((m1 + en)/kT), the oxygen contribution −Nn·kT·ln(1 + K) to γ has the derivative −Nn·K/(1 + K) with respect to the chemical potential m1. This is minus the number of adsorbed atoms per area. -/
theorem gibbs_adsorption_for_independent_sites (kT Nn en m1 : ℝ) (hkT : 0 < kT) (hNn : 0 < Nn) (hen : 0 < en) :
    deriv (fun m1 ↦ (-Nn) * kT * log (1 + exp ((m1 + en) / kT))) m1 = (-Nn) * exp ((m1 + en) / kT) / (1 + exp ((m1 + en) / kT)) := by
  have hder : HasDerivAt (fun m1 ↦ (-Nn) * kT * log (1 + exp ((m1 + en) / kT))) _ m1 :=
    (((((hasDerivAt_id' _).add_const en).div_const kT).exp.const_add 1).log (by positivity)).const_mul ((-Nn) * kT)
  rw [hder.deriv]
  field_simp

/-- For wall energies ga − Ga·m1 and gb − Gb·m1, linear in the change m1 of chemical potential, the derivative of their ratio with respect to m1 at m1 = 0 is ((ga/gb)·Gb − Ga)/gb. -/
theorem wall_energy_ratio_derivative_in_chemical_potential (ga gb Ga Gb : ℝ) (hga : 0 < ga) (hgb : 0 < gb) (hGa : 0 < Ga) (hGb : 0 < Gb)
    (hne : gb - Gb * 0 ≠ 0) :
    deriv (fun m1 ↦ (ga - Ga * m1) / (gb - Gb * m1)) 0 = (ga / gb * Gb - Ga) / gb := by
  have hder : HasDerivAt (fun m1 ↦ (ga - Ga * m1) / (gb - Gb * m1)) _ 0 :=
    (((hasDerivAt_id' _).const_mul Ga).const_sub ga).fun_div (((hasDerivAt_id' _).const_mul Gb).const_sub gb) (by positivity)
  rw [hder.deriv]
  field_simp
  ring

end AnOctahedralVoidInSiliconCut
